import Mathlib

/-!
# Width of a slanted line section with straight parallel edges

A patterned line has a nominal lengthwise direction, and its width is measured crosswise, at right angles to that direction. In the section considered here, both edges are straight and parallel but slanted. The slope g > 0 is the crosswise shift of an edge per unit of lengthwise distance, and D > 0 is the width of the section measured crosswise.

A reference point is fixed on the left edge. A point on the right edge at the lengthwise coordinate x, counted from the reference point, has the crosswise offset g·x + D from it. The squared distance between the two points is therefore (g·x + D)² + x². The position considered on the right edge is x = −g·D/(1 + g²).
-/

open Real

namespace WidthOfASlantedLineSection

/-- The derivative with respect to x of the squared distance from the reference point on the left edge to a point on the right edge is zero at x = −g·D/(1 + g²). -/
theorem deriv_sq_distance_between_edges_eq_zero (g D : ℝ) (hg : 0 < g) (hD : 0 < D) :
    deriv (fun x ↦ (g * x + D) ^ 2 + x ^ 2) ((-g) * D / (1 + g ^ 2)) = 0 := by
  have hder : HasDerivAt (fun x ↦ (g * x + D) ^ 2 + x ^ 2) _ ((-g) * D / (1 + g ^ 2)) :=
    ((((hasDerivAt_id' _).const_mul g).add_const D).fun_pow 2).fun_add ((hasDerivAt_id' _).fun_pow 2)
  rw [hder.deriv]
  field_simp
  ring

/-- At x = −g·D/(1 + g²), the squared distance from the reference point on the left edge to the point on the right edge equals D²/(1 + g²). -/
theorem sq_distance_between_edges_at_stationary_point (g D : ℝ) (hg : 0 < g) (hD : 0 < D) :
    (g * ((-g) * D / (1 + g ^ 2)) + D) ^ 2 + ((-g) * D / (1 + g ^ 2)) ^ 2 = D ^ 2 / (1 + g ^ 2) := by
  field_simp
  ring

end WidthOfASlantedLineSection
